import Mathlib

/-!
# Electron pile-up at a point defect in a current-carrying metal

A degenerate free-electron gas (mass mx, charge −ec, density nx, Fermi speed vx) drifts along +z with speed ux, treated semiclassically to first order. At Fermi energy En the density is (√(2·mx·En))³/(3π²·hb³), with hb = ħ. The density of states per volume, both spins included, is N = 3·nx/(mx·vx²).

A spherically symmetric point defect at the origin scatters elastically with transport cross-section Sx. The distance from it is r, and w is the cosine of the angle between an electron's direction of flight and the drift. The drift gives an excess g = N·mx·vx·ux·w/(4π) of electrons per volume and solid angle. Taken as given, the defect sends a net number Q = −vx·Sx·g of electrons per time and solid angle into that direction. Well within the mean free path, these travel along straight rays. The dipole strength is defined as P = mx·vx·ux·Sx/(4π·ec).
-/

open Real

namespace ElectronPileUpAtAPoint

/-- The derivative of the free-electron density with respect to the Fermi energy En, which is the density of states, equals three times the density divided by 2·En. -/
theorem density_of_states_eq_three_halves_density_over_fermi_energy (mx En hb : ℝ) (hmx : 0 < mx) (hEn : 0 < En) (hhb : 0 < hb) :
    deriv (fun En ↦ (√(2 * mx * En)) ^ 3 / (3 * π ^ 2 * hb ^ 3)) En = 3 * ((√(2 * mx * En)) ^ 3 / (3 * π ^ 2 * hb ^ 3)) / (2 * En) := by
  have hder : HasDerivAt (fun En ↦ (√(2 * mx * En)) ^ 3 / (3 * π ^ 2 * hb ^ 3)) _ En :=
    ((((hasDerivAt_id' _).const_mul (2 * mx)).sqrt (by positivity)).fun_pow 3).div_const (3 * π ^ 2 * hb ^ 3)
  rw [hder.deriv]
  grind

/-- The density change Q/(vx·r²) from straight flight away from the defect, before the gas responds to any potential, equals the dipole form −ec·N·P·w/r². -/
theorem straight_flight_pile_up_has_dipole_form (mx vx ux nx Sx ec r w : ℝ) (hmx : 0 < mx) (hvx : 0 < vx) (hux : 0 < ux) (hnx : 0 < nx)
    (hSx : 0 < Sx) (hec : 0 < ec) (hr : 0 < r) :
    (-vx) * Sx * (3 * nx / (mx * vx ^ 2)) * mx * vx * ux * w / (4 * π) / (vx * r ^ 2) = (-ec) * (3 * nx / (mx * vx ^ 2)) * (mx * vx * ux * Sx / (4 * π * ec)) * w / r ^ 2 := by
  field_simp

/-- The strength 4π·Q/(N·vx) of the defect as a point source in the Boltzmann equation for the shift of the filling level equals −4π·ec·P·w. -/
theorem boltzmann_source_strength_in_terms_of_dipole_strength (mx vx ux nx Sx ec w : ℝ) (hmx : 0 < mx) (hvx : 0 < vx) (hux : 0 < ux) (hnx : 0 < nx)
    (hSx : 0 < Sx) (hec : 0 < ec) :
    4 * π * ((-vx) * Sx * (3 * nx / (mx * vx ^ 2)) * mx * vx * ux * w / (4 * π)) / (3 * nx / (mx * vx ^ 2) * vx) = (-4) * π * ec * (mx * vx * ux * Sx / (4 * π * ec)) * w := by
  field_simp

end ElectronPileUpAtAPoint
